import Mathlib

/-!
# Cyclotron frequency shift and g/2 of an electron in a metal cavity

A non-relativistic electron (charge −e, mass m) circles in a uniform magnetic field. All frequencies are angular.

Free-space emission: w is the cyclotron frequency, x the electron's speed, t the speed of light and p = e²/(ε₀m).

Correction to g/2: a is the cyclotron frequency without the cavity, d its upward shift by the cavity and x the spin frequency, taken as unaffected by the cavity. The readings are the cyclotron frequency a + d and the anomaly frequency x − (a + d).

Two cavity modes: a is again the unshifted cyclotron frequency, and the modes lie at a − d and a + d. L and M are the squared couplings e²u²/(ε₀m) of the lower and upper mode, with u the size of the normalised mode field perpendicular to the magnetic field at the electron. For equal couplings both are L. Shifts are to first order in the squared couplings, with mode losses neglected.
-/

open Real

namespace CyclotronFrequencyShiftAndGOf

/-- The Larmor power of the circling electron divided by its kinetic energy is the free-space energy decay rate p w²/(3π t³). -/
theorem larmor_power_div_kinetic_energy (w p x t : ℝ) (hw : 0 < w) (hp : 0 < p) (hx : 0 < x) (ht : 0 < t) :
    p * w ^ 2 * x ^ 2 / (6 * π * t ^ 3) / (x ^ 2 / 2) = p * w ^ 2 / (3 * π * t ^ 3) := by
  field_simp
  ring

/-- The amount to be added to the g/2 computed from the readings is the cyclotron shift divided by the unshifted cyclotron frequency, times one plus the ratio of the anomaly reading to the cyclotron reading. -/
theorem g_half_correction_of_cyclotron_shift (a x d : ℝ) (ha : 0 < a) (hx : 0 < x) (hd : 0 < d) :
    x / a - x / (a + d) = (1 + (x - (a + d)) / (a + d)) * d / a := by
  field_simp
  ring

/-- Midway between the two modes, their contributions to the cyclotron frequency shift add up to a single fraction, whose numerator contains the difference of the squared couplings weighted by 2a and their sum weighted by d. -/
theorem two_mode_shift_at_midpoint (a L M d : ℝ) (ha : 0 < a) (hL : 0 < L) (hM : 0 < M) (hd : 0 < d)
    (hne : a ^ 2 - (a - d) ^ 2 ≠ 0) (hne1 : a ^ 2 - (a + d) ^ 2 ≠ 0)
    (hne2 : 2 * d * (4 * a ^ 2 - d ^ 2) ≠ 0) :
    a / 2 * (L / (a ^ 2 - (a - d) ^ 2) + M / (a ^ 2 - (a + d) ^ 2)) = a * (2 * a * (L - M) + d * (L + M)) / (2 * d * (4 * a ^ 2 - d ^ 2)) := by
  grind

/-- For equal couplings, the total shift at the midpoint is the fraction 2d/(2a + d) of the shift by the lower mode alone. -/
theorem equal_coupling_shift_div_lower_mode_shift (a L d : ℝ) (ha : 0 < a) (hL : 0 < L) (hd : 0 < d)
    (hne : L * a / (2 * d * (2 * a - d)) ≠ 0) (hne1 : 4 * a ^ 2 - d ^ 2 ≠ 0)
    (hne2 : 2 * d * (2 * a - d) ≠ 0) :
    L * a / (4 * a ^ 2 - d ^ 2) / (L * a / (2 * d * (2 * a - d))) = 2 * d / (2 * a + d) := by
  grind

end CyclotronFrequencyShiftAndGOf
